import Mathlib

/-!
# Coherent radiation from a Gaussian microbunch: speed factor and length sensitivity

A microbunch of N electrons, all with speed βc, passes a static magnetic radiator and is observed in the forward far field at wavelength λ. The electrons do not influence each other. Their longitudinal positions are independent and Gaussian, with rms length s in the laboratory frame. The mean power is P = P₁[N + N(N−1)exp(−k²s²)], where P₁ is the single-electron power, k = 2π/(βλ) is the phase per unit longitudinal distance in the bunch, and exp(−k²s²) is the squared form factor. This formula is taken as given.

The symbol g is the Lorentz factor, so β² = 1 − 1/g². The first theorem is the algebraic step used to separate the squared form factor into its β = 1 form and a correction. The second is the calculus step used to propagate a reading error to the inferred bunch length.
-/

open Real

namespace CoherentRadiationFromAGaussianMicrobunch

/-- For a Lorentz factor g with g² ≠ 1 and β² = 1 − 1/g², the quantity 1/β² − 1 equals 1/(g² − 1). -/
theorem inv_beta_sq_sub_one_eq_inv_gamma_sq_sub_one (g : ℝ) (hg : 0 < g) (hne : 1 - 1 / g ^ 2 ≠ 0) (hne1 : g ^ 2 - 1 ≠ 0) :
    1 / (1 - 1 / g ^ 2) - 1 = 1 / (g ^ 2 - 1) := by
  field_simp
  ring

/-- At fixed k > 0, the rms bunch length s > 0 times the derivative with respect to s of the logarithm of the squared form factor exp(−k²s²) equals −2k²s². -/
theorem log_sensitivity_of_squared_form_factor_to_bunch_length (k s : ℝ) (hk : 0 < k) (hs : 0 < s) :
    s * deriv (fun s ↦ log (exp ((-k ^ 2) * s ^ 2))) s = (-2) * k ^ 2 * s ^ 2 := by
  have hder : HasDerivAt (fun s ↦ log (exp ((-k ^ 2) * s ^ 2))) _ s :=
    (((hasDerivAt_id' _).fun_pow 2).const_mul (-k ^ 2)).exp.log (by positivity)
  rw [hder.deriv]
  field_simp
  ring

end CoherentRadiationFromAGaussianMicrobunch
